import Mathlib

/-!
# Slopes of the exponent of the missing-contact probability in EUV lithography

In EUV lithography, the number of absorption events in a contact hole is taken as Poisson distributed with mean N. The contact is missing if the count does not exceed a threshold n = rN. For r < 1, the probability of a missing contact is at most exp(−NΦ(r)), where Φ(r) = 1 − r + r log r and log is the natural logarithm. For large N at fixed r, it is asymptotic to exp(−NΦ(r))/((1 − r)√(2πrN)). These results are taken as given. The theorems differentiate the exponent −NΦ(r) = −N + n − n log(n/N), treating N, n and r as positive real numbers. A change of dose changes N at fixed n. A change of threshold changes n at fixed N. A change of hole area scales N and n together, so r = n/N stays fixed.
-/

open Real

namespace SlopesOfTheExponentOfThe

/-- At fixed threshold n, as in a change of dose, the derivative of the exponent −N + n − n log(n/N) with respect to the mean count N is −(1 − n/N). -/
theorem exponent_slope_in_mean_count_at_fixed_threshold (N n : ℝ) (hN : 0 < N) (hn : 0 < n) :
    deriv (fun N ↦ (-N) + n - n * log (n / N)) N = -(1 - n / N) := by
  have hder : HasDerivAt (fun N ↦ (-N) + n - n * log (n / N)) _ N :=
    ((hasDerivAt_id' _).fun_neg.add_const n).fun_sub ((((hasDerivAt_const _ n).fun_div (hasDerivAt_id' _) (by positivity)).log (by positivity)).const_mul n)
  rw [hder.deriv]
  field_simp
  ring

/-- At fixed mean count N, the derivative of the exponent −N + n − n log(n/N) with respect to the threshold n is −log(n/N). -/
theorem exponent_slope_in_threshold_at_fixed_mean_count (N n : ℝ) (hN : 0 < N) (hn : 0 < n) :
    deriv (fun n ↦ (-N) + n - n * log (n / N)) n = -log (n / N) := by
  have hder : HasDerivAt (fun n ↦ (-N) + n - n * log (n / N)) _ n :=
    ((hasDerivAt_id' _).const_add (-N)).fun_sub ((hasDerivAt_id' _).fun_mul (((hasDerivAt_id' _).div_const N).log (by positivity)))
  rw [hder.deriv]
  field_simp
  ring

/-- At fixed ratio r of threshold to mean count, as in a change of hole area, the derivative of the exponent −NΦ(r) with respect to the mean count N is −Φ(r) = −(1 − r + r log r). -/
theorem exponent_slope_in_mean_count_at_fixed_threshold_ratio (N r : ℝ) (hN : 0 < N) (hr : 0 < r) :
    deriv (fun N ↦ (-N) * (1 - r + r * log r)) N = -(1 - r + r * log r) := by
  have hder : HasDerivAt (fun N ↦ (-N) * (1 - r + r * log r)) _ N :=
    (hasDerivAt_id' _).fun_neg.mul_const (1 - r + r * log r)
  rw [hder.deriv]
  ring

end SlopesOfTheExponentOfThe
